import Mathlib

/-!
# Ripple growth on a cylindrical ligament by surface diffusion

A ligament is modelled as an infinite, stress-free cylinder of radius r0 with isotropic surface energy γ, reshaped only by surface diffusion. To first order, the amplitude of an axially symmetric ripple with wavenumber q (2π/wavelength) varies with time t as exp(om·t). The growth law om = (b/r0⁴)(q·r0)²[1 − (q·r0)²] is taken as a hypothesis. Here b = DₛγΩ²Nₛ/(kk·Ta) is the transport coefficient, with surface diffusion coefficient Dₛ, atomic volume Ω, Nₛ mobile atoms per unit area, Boltzmann's constant kk and absolute temperature Ta. The factor sc rescales all lengths, as a calibration error does.

In the theorem on temperature, b instead denotes the activation energy: Dₛ is proportional to exp(−b/(kk·Ta)) and γ, Ω, Nₛ are constant, so the transport coefficient is proportional to exp(−b/(kk·Ta))/Ta. The quantities q, r0, b, sc, kk and Ta are positive.
-/

open Real

namespace RippleGrowthOnACylindricalLigament

/-- The growth rate om of a ripple equals b/r0⁴ times 1/4 − ((q·r0)² − 1/2)², where b is the transport coefficient. -/
theorem growth_rate_completed_square (q r0 b om : ℝ) (hq : 0 < q) (hr0 : 0 < r0) (hb : 0 < b)
    (eom : om = b / r0 ^ 4 * (q * r0) ^ 2 * (1 - (q * r0) ^ 2)) :
    om = b / r0 ^ 4 * (1 / 4 - ((q * r0) ^ 2 - 1 / 2) ^ 2) := by
  subst eom
  ring

/-- The growth rate, written as b·q²(1/r0² − q²), keeps its value om when the radius is multiplied by sc, the wavenumber is divided by sc and the transport coefficient b is multiplied by sc⁴. -/
theorem growth_rate_invariant_under_length_rescaling (q r0 b sc om : ℝ) (hq : 0 < q) (hr0 : 0 < r0) (hb : 0 < b) (hsc : 0 < sc)
    (eom : om = b / r0 ^ 4 * (q * r0) ^ 2 * (1 - (q * r0) ^ 2)) :
    b * sc ^ 4 * (q / sc) ^ 2 * (1 / (r0 * sc) ^ 2 - (q / sc) ^ 2) = om := by
  subst eom
  field_simp

/-- For activation energy b, the logarithm of exp(−b/(kk·Ta))/Ta, the temperature-dependent factor of the transport coefficient, has the derivative (b − kk·Ta)/(kk·Ta²) with respect to the temperature Ta. -/
theorem log_derivative_of_transport_temperature_factor (b kk Ta : ℝ) (hb : 0 < b) (hkk : 0 < kk) (hTa : 0 < Ta) :
    deriv (fun Ta ↦ log (exp ((-b) / (kk * Ta)) / Ta)) Ta = (b - kk * Ta) / (kk * Ta ^ 2) := by
  have hder : HasDerivAt (fun Ta ↦ log (exp ((-b) / (kk * Ta)) / Ta)) _ Ta :=
    (((hasDerivAt_const _ (-b)).fun_div ((hasDerivAt_id' _).const_mul kk) (by positivity)).exp.fun_div (hasDerivAt_id' _) (by positivity)).log (by positivity)
  rw [hder.deriv]
  field_simp
  ring

end RippleGrowthOnACylindricalLigament
